import Mathlib

/-!
# Electronic stopping of a fast ion in a periodic cubic cell

An ion of charge Qs moves at speed vs through a uniform electron gas in a periodic cube of side Ls; es is the vacuum permittivity. The gas responds linearly, with plasma frequency wpl, damping rate gam and excitation frequency wq at the wave number considered. Its single-pole loss function at frequency w is

W = Im(−1/ε) = wpl²·gam·w / ((wq² − w²)² + gam²·w²).

The cell's modes have wave numbers G = 2π·ns/Ls, where ns is the length of a nonzero integer vector. Each is driven at w = G·vs·cos θ, with θ the angle between wave vector and velocity, and contributes Qs²/(es·Ls³·vs) · w·W/G² to the stopping power. Averaged over directions, w·W tends as gam → 0⁺ to π·wpl²/(2·G·vs) for modes with G·vs > wq; this value is taken as given.
-/

open Real

namespace ElectronicStoppingOfAFastIon

/-- At positive frequency w, the product w·W equals wpl²·gam/(u² + gam²), a Lorentzian in the variable u = w − wq²/w. -/
theorem frequency_times_loss_function_is_lorentzian (w wq wpl gam : ℝ) (hw : 0 < w) (hwq : 0 < wq) (hwpl : 0 < wpl) (hgam : 0 < gam)
    (hne : (wq ^ 2 - w ^ 2) ^ 2 + gam ^ 2 * w ^ 2 ≠ 0)
    (hne1 : (w - wq ^ 2 / w) ^ 2 + gam ^ 2 ≠ 0) :
    w * wpl ^ 2 * gam * w / ((wq ^ 2 - w ^ 2) ^ 2 + gam ^ 2 * w ^ 2) = wpl ^ 2 * gam / ((w - wq ^ 2 / w) ^ 2 + gam ^ 2) := by
  field_simp
  ring

/-- With w·W replaced by π·wpl²/(2·G·vs), the contribution of a mode of wave number G = 2π·ns/Ls to the stopping power equals S₀/(4π·ns³), where S₀ = Qs²·wpl²/(4π·es·vs²). The cell side Ls cancels from this term. -/
theorem mode_stopping_contribution_is_inverse_cube (wpl Ls vs ns Qs es : ℝ) (hwpl : 0 < wpl) (hLs : 0 < Ls) (hvs : 0 < vs) (hns : 0 < ns)
    (hQs : 0 < Qs) (hes : 0 < es) :
    Qs ^ 2 / (es * Ls ^ 3 * vs) / (2 * π * ns / Ls) ^ 2 * π * wpl ^ 2 / (2 * (2 * π * ns / Ls) * vs) = Qs ^ 2 * wpl ^ 2 / (4 * π * es * vs ^ 2) / (4 * π * ns ^ 3) := by
  field_simp
  ring

end ElectronicStoppingOfAFastIon
